import Mathlib

/-!
# One time slice of the path integral for a damped RLC circuit with general operator ordering

A weakly damped series circuit has inductance Lm, resistance R, capacitance C, damping rate g = R/Lm and frequency Om, with Om² = 1/(Lm·C) − g²/4. In the Caldirola–Kanai model, rescaling the charge Q to q = exp(g·t/2)·Q, with conjugate momentum p, gives the classical Hamiltonian

K(q,p) = p²/(2Lm) + Lm(Om² + g²/4)q²/2 + g·q·p/2.

In a path-integral slice of duration ep, q goes from x to the later value xp. The ordering parameter a sets the evaluation point xa = a·xp + (1−a)x, and sa = a − 1/2. The slice action, without the ordering term proportional to ħ, is Sl = pst(xp−x) − ep·K(xa,pst), at the stationary momentum pst = Lm((xp−x)/ep − g·xa/2). Further,

mus = 1 − sa·g·ep − sa²·Om²·ep²,
Ds = 1 − sa·g·ep + a(1−a)Om²·ep²,

where Ds enters the normalisation of the slice kernel. Both theorems assume ep, g, Om and a positive; the first also assumes Lm positive.
-/

open Real

namespace OneTimeSliceOfThePath

/-- At the stationary momentum, the slice action equals an oscillator part written about the midpoint, Lm[mus·(xp−x)² − ep²·Om²·((xp+x)/2)²]/(2ep), minus the boundary term Lm(g + 2·sa·ep·Om²)(xp² − x²)/4. -/
theorem slice_action_eq_oscillator_part_sub_boundary_term (x xp ep Lm g Om a xa pst Sl sa mus : ℝ) (hep : 0 < ep) (hLm : 0 < Lm) (hg : 0 < g)
    (hOm : 0 < Om) (ha : 0 < a) (exa : xa = a * xp + (1 - a) * x)
    (epst : pst = Lm * ((xp - x) / ep - g * xa / 2))
    (eSl : Sl = pst * (xp - x) - ep * (pst ^ 2 / (2 * Lm) + Lm * (Om ^ 2 + g ^ 2 / 4) * (a * xp + (1 - a) * x) ^ 2 / 2 + g * (a * xp + (1 - a) * x) * pst / 2))
    (esa : sa = a - 1 / 2) (emus : mus = 1 - sa * g * ep - sa ^ 2 * Om ^ 2 * ep ^ 2) :
    Sl = Lm * (mus * (xp - x) ^ 2 - ep ^ 2 * Om ^ 2 * (xp + x) ^ 2 / 4) / (2 * ep) - Lm * (g + 2 * sa * ep * Om ^ 2) * (xp ^ 2 - x ^ 2) / 4 := by
  subst emus esa eSl epst exa
  field_simp
  ring

/-- The coefficient mus of the kinetic term in the slice action, increased by Om²·ep²/4, equals the normalisation coefficient Ds. -/
theorem normalisation_coefficient_from_kinetic_coefficient (ep g Om a sa Ds mus : ℝ) (hep : 0 < ep) (hg : 0 < g) (hOm : 0 < Om) (ha : 0 < a)
    (esa : sa = a - 1 / 2) (eDs : Ds = 1 - sa * g * ep + a * (1 - a) * Om ^ 2 * ep ^ 2)
    (emus : mus = 1 - sa * g * ep - sa ^ 2 * Om ^ 2 * ep ^ 2) :
    mus + Om ^ 2 * ep ^ 2 / 4 = Ds := by
  subst emus eDs esa
  ring

end OneTimeSliceOfThePath
